import Mathlib

/-!
# Prefactors of the one- and two-loop logarithms of the Lamb shift

An electron is bound by V = −Zα/r to a fixed point nucleus (ħ = c = 1). Vacuum modes with frequencies between a cutoff ε and the electron mass m are assumed to displace it like a free nonrelativistic particle. Through order s², this smears V into V + g δ³(r) + 2πZα s² ∇²δ³(r), where s = αλ/(3πm²), g = 4πZα s and λ = ln(m/ε). With Bohr radius a = 1/(mZα), the S-state density at the nucleus is |φ(0)|² = 1/(πn³a³). The two-loop energy unit is Uₙ = (α/π)²(Zα)⁶m/n³.

The theorems are algebraic identities for the prefactors of the energy shifts, with the powers of λ factored out. In them, al is the fine-structure constant α, Za is the product Zα (Z being the nuclear charge number), mel is m, and nn is the principal quantum number n, all taken as positive reals.
-/

open Real

namespace PrefactorsOfTheOneAndTwo

/-- The contact strength per logarithm, g/λ, times the S-state density at the nucleus, (mZα)³/(πn³), equals (4/3)(α/π)(Zα)⁴m/n³. -/
theorem one_loop_contact_prefactor (al Za mel nn : ℝ) (hal : 0 < al) (hZa : 0 < Za) (hmel : 0 < mel) (hnn : 0 < nn) :
    4 * π * Za * al / (3 * π * mel ^ 2) * (mel * Za) ^ 3 / (π * nn ^ 3) = 4 / 3 * (al / π) * Za ^ 4 * mel / nn ^ 3 := by
  field_simp

/-- The prefactor (g/λ)² |φ(0)|² m/(πa) of the second-order contact shift equals (16/9)Uₙ. Here m/(πa) = m²Zα/π is the coefficient of ln r in the reduced Coulomb Green function near the nucleus. -/
theorem iterated_contact_prefactor (al Za mel nn : ℝ) (hal : 0 < al) (hZa : 0 < Za) (hmel : 0 < mel) (hnn : 0 < nn) :
    (4 * al * Za / (3 * mel ^ 2)) ^ 2 * (mel * Za) ^ 3 / (π * nn ^ 3) * mel ^ 2 * Za / π = 16 / 9 * (al / π) ^ 2 * Za ^ 6 * mel / nn ^ 3 := by
  field_simp
  ring

/-- The coefficient 2πZα(s/λ)² of the term quadratic in the smearing, times the scale 1/(πn³a⁵) = (mZα)⁵/(πn³) of the Laplacian of the density at the nucleus, equals (2/9)Uₙ. -/
theorem quadratic_smearing_prefactor (al Za mel nn : ℝ) (hal : 0 < al) (hZa : 0 < Za) (hmel : 0 < mel) (hnn : 0 < nn) :
    2 * π * Za * (al / (3 * π * mel ^ 2)) ^ 2 * (mel * Za) ^ 5 / (π * nn ^ 3) = 2 / 9 * (al / π) ^ 2 * Za ^ 6 * mel / nn ^ 3 := by
  field_simp
  ring

end PrefactorsOfTheOneAndTwo
